import Mathlib

/-!
# Error propagation for the Frenkel and charge-transfer energies of a molecular pair

Two identical molecules form a symmetric pair with two local (Frenkel) excitations and two mutually uncoupled charge-transfer states; vibrations are neglected. The Hamiltonian splits into two 2×2 blocks, seen with light polarised along the sum (+) or difference (−) of the transition dipoles. Only the Frenkel component carries dipole strength.

Here s1 and s2 are the lower and upper line energies of the + spectrum, s3 and s4 those of the − spectrum, and q is the upper-to-lower ratio of dipole strengths in the + spectrum; all are positive. The model gives the charge-transfer energy E_CT = (s2 + q·s1)/(1 + q) and the Frenkel energy E_S = (s1 + s2 + s3 + s4)/2 − E_CT, taken as premises. For independent measurement errors, first-order propagation weights each measured quantity's variance by the squared partial derivative with respect to that quantity.
-/

open Real

namespace ErrorPropagationForTheFrenkelAnd

/-- The squared partial derivatives of the charge-transfer energy with respect to the two + line energies s1 and s2 sum to (1 + q²)/(1 + q)². -/
theorem charge_transfer_energy_sum_sq_derivs_line_energies (q s1 s2 : ℝ) (hq : 0 < q) (hs1 : 0 < s1) (hs2 : 0 < s2) :
    (deriv (fun s1 ↦ (s2 + q * s1) / (1 + q)) s1) ^ 2 + (deriv (fun s2 ↦ (s2 + q * s1) / (1 + q)) s2) ^ 2 = (1 + q ^ 2) / (1 + q) ^ 2 := by
  have hder1 : HasDerivAt (fun s1 ↦ (s2 + q * s1) / (1 + q)) _ s1 :=
    (((hasDerivAt_id' _).const_mul q).const_add s2).div_const (1 + q)
  have hder2 : HasDerivAt (fun s2 ↦ (s2 + q * s1) / (1 + q)) _ s2 :=
    ((hasDerivAt_id' _).add_const (q * s1)).div_const (1 + q)
  rw [hder1.deriv, hder2.deriv]
  field_simp
  ring

/-- The squared partial derivative of the charge-transfer energy with respect to the dipole-strength ratio q is (s2 − s1)²/(1 + q)⁴. -/
theorem charge_transfer_energy_sq_deriv_strength_ratio (q s1 s2 : ℝ) (hq : 0 < q) (hs1 : 0 < s1) (hs2 : 0 < s2) :
    (deriv (fun q ↦ (s2 + q * s1) / (1 + q)) q) ^ 2 = (s2 - s1) ^ 2 / (1 + q) ^ 4 := by
  have hder : HasDerivAt (fun q ↦ (s2 + q * s1) / (1 + q)) _ q :=
    (((hasDerivAt_id' _).mul_const s1).const_add s2).fun_div ((hasDerivAt_id' _).const_add 1) (by positivity)
  rw [hder.deriv]
  field_simp
  ring

/-- The squared partial derivative of the Frenkel energy with respect to the dipole-strength ratio q is (s2 − s1)²/(1 + q)⁴. -/
theorem frenkel_energy_sq_deriv_strength_ratio (q s1 s2 s3 s4 : ℝ) (hq : 0 < q) (hs1 : 0 < s1) (hs2 : 0 < s2) (hs3 : 0 < s3)
    (hs4 : 0 < s4) :
    (deriv (fun q ↦ (s1 + s2 + s3 + s4) / 2 - (s2 + q * s1) / (1 + q)) q) ^ 2 = (s2 - s1) ^ 2 / (1 + q) ^ 4 := by
  have hder : HasDerivAt (fun q ↦ (s1 + s2 + s3 + s4) / 2 - (s2 + q * s1) / (1 + q)) _ q :=
    ((((hasDerivAt_id' _).mul_const s1).const_add s2).fun_div ((hasDerivAt_id' _).const_add 1) (by positivity)).const_sub ((s1 + s2 + s3 + s4) / 2)
  rw [hder.deriv]
  field_simp
  ring

end ErrorPropagationForTheFrenkelAnd
